import Mathlib

/-!
# Dishing of a tungsten contact array during overpolish

Flat tungsten contacts in oxide are polished after the tungsten overburden has cleared. Dishing is the height of the oxide surface minus that of the tungsten surface. Each surface recedes at its Preston coefficient times its local pressure, a for tungsten and b for oxide. The pad acts as independent linear springs of stiffness k per area, touches both surfaces and carries the constant mean pressure P. At dishing d, the pressure is P − (1 − D)·k·d on tungsten and P + D·k·d on oxide.

The tungsten area is w times the oxide area, so D = w/(1 + w) is the tungsten area fraction. B = (1 − D)·a + D·b is the weighted coefficient, dS the steady dishing and t the time since overpolish began. The dishing at time t is dsol for a flush start and drec for an initial recess y0.
-/

open Real

namespace DishingOfATungstenContactArray

/-- For a flush start, the time derivative of the exponential dishing formula equals the tungsten removal rate minus the oxide removal rate at that dishing. -/
theorem dishing_rate_from_flush_start (a b k P t w D B dS dsol : ℝ) (ha : 0 < a) (hb : 0 < b) (hk : 0 < k) (hP : 0 < P)
    (ht : 0 < t) (hw : 0 < w) (hne : k * B ≠ 0)
    (hne1 : k * ((1 - w / (1 + w)) * a + w / (1 + w) * b) ≠ 0) (eD : D = w / (1 + w))
    (eB : B = (1 - D) * a + D * b) (edS : dS = (a - b) * P / (k * B))
    (edsol : dsol = dS * (1 - exp ((-k) * B * t))) :
    deriv (fun t ↦ (a - b) * P / (k * ((1 - w / (1 + w)) * a + w / (1 + w) * b)) * (1 - exp ((-k) * ((1 - w / (1 + w)) * a + w / (1 + w) * b) * t))) t = a * (P - (1 - D) * k * dsol) - b * (P + D * k * dsol) := by
  subst edsol edS eB eD
  have hder : HasDerivAt (fun t ↦ (a - b) * P / (k * ((1 - w / (1 + w)) * a + w / (1 + w) * b)) * (1 - exp ((-k) * ((1 - w / (1 + w)) * a + w / (1 + w) * b) * t))) _ t :=
    (((hasDerivAt_id' _).const_mul ((-k) * ((1 - w / (1 + w)) * a + w / (1 + w) * b))).exp.const_sub 1).const_mul ((a - b) * P / (k * ((1 - w / (1 + w)) * a + w / (1 + w) * b)))
  rw [hder.deriv]
  grind

/-- At zero tungsten area fraction, the formula for the steady dishing gives (1 − b/a)·P/k. -/
theorem steady_dishing_at_zero_metal_density (a b k P : ℝ) (ha : 0 < a) (hb : 0 < b) (hk : 0 < k) (hP : 0 < P)
    (hne : k * ((1 - 0 / (1 + 0)) * a + 0 / (1 + 0) * b) ≠ 0) :
    (a - b) * P / (k * ((1 - 0 / (1 + 0)) * a + 0 / (1 + 0) * b)) = (1 - b / a) * P / k := by
  field_simp
  ring

/-- At the steady dishing, the tungsten removal rate equals the mean pressure divided by the area-weighted mean of the reciprocal Preston coefficients. -/
theorem tungsten_removal_rate_at_steady_dishing (a b k P w D B dS : ℝ) (ha : 0 < a) (hb : 0 < b) (hk : 0 < k) (hP : 0 < P) (hw : 0 < w)
    (hne : k * B ≠ 0) (hne1 : (1 - D) / b + D / a ≠ 0) (eD : D = w / (1 + w))
    (eB : B = (1 - D) * a + D * b) (edS : dS = (a - b) * P / (k * B)) :
    a * (P - (1 - D) * k * dS) = P / ((1 - D) / b + D / a) := by
  subst edS eB eD
  grind

/-- At the steady dishing, the oxide removal rate equals a·b·P/B. -/
theorem oxide_removal_rate_at_steady_dishing (a b k P w D B dS : ℝ) (ha : 0 < a) (hb : 0 < b) (hk : 0 < k) (hP : 0 < P) (hw : 0 < w)
    (hne : k * B ≠ 0) (hne1 : B ≠ 0) (eD : D = w / (1 + w)) (eB : B = (1 - D) * a + D * b)
    (edS : dS = (a - b) * P / (k * B)) :
    b * (P + D * k * dS) = a * b * P / B := by
  subst edS eB eD
  grind

/-- For a flush start, the oxide loss is written as (a·b·P/B)·t minus D·b/B times the dishing. Its time derivative equals the oxide removal rate at that dishing. -/
theorem deriv_oxide_loss_eq_oxide_removal_rate (a b k P t w D B dS dsol : ℝ) (ha : 0 < a) (hb : 0 < b) (hk : 0 < k) (hP : 0 < P)
    (ht : 0 < t) (hw : 0 < w) (hne : k * B ≠ 0)
    (hne1 : (1 - w / (1 + w)) * a + w / (1 + w) * b ≠ 0)
    (hne2 : k * ((1 - w / (1 + w)) * a + w / (1 + w) * b) ≠ 0) (eD : D = w / (1 + w))
    (eB : B = (1 - D) * a + D * b) (edS : dS = (a - b) * P / (k * B))
    (edsol : dsol = dS * (1 - exp ((-k) * B * t))) :
    deriv (fun t ↦ a * b * P / ((1 - w / (1 + w)) * a + w / (1 + w) * b) * t - w / (1 + w) * b / ((1 - w / (1 + w)) * a + w / (1 + w) * b) * ((a - b) * P / (k * ((1 - w / (1 + w)) * a + w / (1 + w) * b)) * (1 - exp ((-k) * ((1 - w / (1 + w)) * a + w / (1 + w) * b) * t)))) t = b * (P + D * k * dsol) := by
  subst edsol edS eB eD
  have hder : HasDerivAt (fun t ↦ a * b * P / ((1 - w / (1 + w)) * a + w / (1 + w) * b) * t - w / (1 + w) * b / ((1 - w / (1 + w)) * a + w / (1 + w) * b) * ((a - b) * P / (k * ((1 - w / (1 + w)) * a + w / (1 + w) * b)) * (1 - exp ((-k) * ((1 - w / (1 + w)) * a + w / (1 + w) * b) * t)))) _ t :=
    ((hasDerivAt_id' _).const_mul (a * b * P / ((1 - w / (1 + w)) * a + w / (1 + w) * b))).fun_sub (((((hasDerivAt_id' _).const_mul ((-k) * ((1 - w / (1 + w)) * a + w / (1 + w) * b))).exp.const_sub 1).const_mul ((a - b) * P / (k * ((1 - w / (1 + w)) * a + w / (1 + w) * b)))).const_mul (w / (1 + w) * b / ((1 - w / (1 + w)) * a + w / (1 + w) * b)))
  rw [hder.deriv]
  grind

/-- For a start with recess y0, the time derivative of the dishing formula equals the tungsten removal rate minus the oxide removal rate at that dishing. -/
theorem dishing_rate_from_initial_recess (a b k P y0 t w D B dS drec : ℝ) (ha : 0 < a) (hb : 0 < b) (hk : 0 < k) (hP : 0 < P)
    (hy0 : 0 < y0) (ht : 0 < t) (hw : 0 < w) (hne : k * B ≠ 0)
    (hne1 : k * ((1 - w / (1 + w)) * a + w / (1 + w) * b) ≠ 0) (eD : D = w / (1 + w))
    (eB : B = (1 - D) * a + D * b) (edS : dS = (a - b) * P / (k * B))
    (edrec : drec = dS + (y0 - dS) * exp ((-k) * B * t)) :
    deriv (fun t ↦ (a - b) * P / (k * ((1 - w / (1 + w)) * a + w / (1 + w) * b)) + (y0 - (a - b) * P / (k * ((1 - w / (1 + w)) * a + w / (1 + w) * b))) * exp ((-k) * ((1 - w / (1 + w)) * a + w / (1 + w) * b) * t)) t = a * (P - (1 - D) * k * drec) - b * (P + D * k * drec) := by
  subst edrec edS eB eD
  have hder : HasDerivAt (fun t ↦ (a - b) * P / (k * ((1 - w / (1 + w)) * a + w / (1 + w) * b)) + (y0 - (a - b) * P / (k * ((1 - w / (1 + w)) * a + w / (1 + w) * b))) * exp ((-k) * ((1 - w / (1 + w)) * a + w / (1 + w) * b) * t)) _ t :=
    (((hasDerivAt_id' _).const_mul ((-k) * ((1 - w / (1 + w)) * a + w / (1 + w) * b))).exp.const_mul (y0 - (a - b) * P / (k * ((1 - w / (1 + w)) * a + w / (1 + w) * b)))).const_add ((a - b) * P / (k * ((1 - w / (1 + w)) * a + w / (1 + w) * b)))
  rw [hder.deriv]
  grind

/-- At time zero, the dishing formula for a recessed start gives the initial recess y0. -/
theorem dishing_at_time_zero_eq_initial_recess (a b k P y0 w : ℝ) (ha : 0 < a) (hb : 0 < b) (hk : 0 < k) (hP : 0 < P) (hy0 : 0 < y0)
    (hw : 0 < w) (hne : k * ((1 - w / (1 + w)) * a + w / (1 + w) * b) ≠ 0) :
    (a - b) * P / (k * ((1 - w / (1 + w)) * a + w / (1 + w) * b)) + (y0 - (a - b) * P / (k * ((1 - w / (1 + w)) * a + w / (1 + w) * b))) * exp ((-k) * ((1 - w / (1 + w)) * a + w / (1 + w) * b) * 0) = y0 := by
  norm_num

end DishingOfATungstenContactArray
